import Mathlib

/-!
# Permittivity of silica glass when F replaces O

In a model silica glass, bridging O atoms are each replaced by two terminal F atoms. The relative permittivity k is assumed to obey the Clausius-Mossotti relation (k − 1)/(k + 2) = x, so k = (1 + 2x)/(1 − x). Here x = α/(3ε₀V), with α the static polarisability and V the volume, free volume included, per formula unit (one Si).

The unsubstituted glass has permittivity w and x = sx. The total changes of α and V, divided by their initial values, are a and b; x then becomes xf. For y replaced O per Si, a = p1·y and b = q1·y are assumed, with constant p1 and q1. If only α changes, x becomes xp, and d = 1 − a(w − 1)/3.
-/

open Real

namespace PermittivityOfSilicaGlassWhenF

/-- The change of the relative permittivity equals (w − 1)(w + 2)/3 · (a − b), divided by 1 + ((w + 2)b − (w − 1)a)/3, for finite fractional increases a of the polarisability and b of the volume. -/
theorem permittivity_change_for_finite_substitution (w a b sx xf : ℝ) (hw : 0 < w) (ha : 0 < a) (hb : 0 < b) (hne : 1 - xf ≠ 0)
    (hne1 : 1 + ((w + 2) * b - (w - 1) * a) / 3 ≠ 0) (esx : sx = (w - 1) / (w + 2))
    (exf : xf = sx * (1 + a) / (1 + b)) :
    (1 + 2 * xf) / (1 - xf) - w = (w - 1) * (w + 2) / 3 * (a - b) / (1 + ((w + 2) * b - (w - 1) * a) / 3) := by
  subst exf esx
  grind

/-- The derivative of the relative permittivity with respect to the number y of replaced O per Si, taken at y = 0, is (w − 1)(w + 2)/3 · (p1 − q1). -/
theorem initial_slope_of_permittivity_with_substitution (w p1 q1 : ℝ) (hw : 0 < w) (hp1 : 0 < p1) (hq1 : 0 < q1)
    (hne : 1 - (w - 1) / (w + 2) * (1 + p1 * 0) / (1 + q1 * 0) ≠ 0) (hne1 : 1 + q1 * 0 ≠ 0) :
    deriv (fun y ↦ (1 + 2 * ((w - 1) / (w + 2) * (1 + p1 * y) / (1 + q1 * y))) / (1 - (w - 1) / (w + 2) * (1 + p1 * y) / (1 + q1 * y))) 0 = (w - 1) * (w + 2) / 3 * (p1 - q1) := by
  have hder : HasDerivAt (fun y ↦ (1 + 2 * ((w - 1) / (w + 2) * (1 + p1 * y) / (1 + q1 * y))) / (1 - (w - 1) / (w + 2) * (1 + p1 * y) / (1 + q1 * y))) _ 0 :=
    (((((((hasDerivAt_id' _).const_mul p1).const_add 1).const_mul ((w - 1) / (w + 2))).fun_div (((hasDerivAt_id' _).const_mul q1).const_add 1) (by positivity)).const_mul 2).const_add 1).fun_div ((((((hasDerivAt_id' _).const_mul p1).const_add 1).const_mul ((w - 1) / (w + 2))).fun_div (((hasDerivAt_id' _).const_mul q1).const_add 1) (by positivity)).const_sub 1) (by positivity)
  rw [hder.deriv]
  field_simp
  ring

/-- When the polarisability changes at fixed volume, the relative permittivity changes by (w + 2)(1/d − 1). -/
theorem permittivity_change_at_fixed_volume (w d sx xp : ℝ) (hw : 0 < w) (hd : 0 < d) (hne : w - 1 ≠ 0) (hne1 : 1 - xp ≠ 0)
    (esx : sx = (w - 1) / (w + 2)) (exp : xp = sx * (1 + 3 / (w - 1) * (1 - d))) :
    (1 + 2 * xp) / (1 - xp) - w = (w + 2) * (1 / d - 1) := by
  subst exp esx
  grind

end PermittivityOfSilicaGlassWhenF
